import Mathlib

/-!
# Uptake and burial of a suppressor on a growing metal surface

A suppressor diffuses through a stagnant layer with a linear concentration profile, adsorbs on the free sites of a growing metal surface and is lost only by burial in the deposit. th is the covered fraction of the surface and x = 1 − th the free fraction. mt is the diffusion coefficient divided by the layer thickness, kt the adsorption rate constant, ct the concentration beyond the layer and cs the concentration at the metal.

Fully covered metal grows at speed v₁, bare metal at v₀ > v₁, and r = v₁/v₀. The growth speed is the area-weighted mean, and the deposit encloses B·th of suppressor per volume. The scaled burial flux, th·(1 − (1 − r)·th), is the burial flux divided by B·v₀; phx is its form in x. w stands for √(1 − 4(1 − r)j), where j = mt·ct/(B·v₀) is the scaled supply.
-/

open Real

namespace UptakeAndBurialOfASuppressor

/-- With the concentration cs = mt·ct/(mt + kt·(1 − th)) at the metal, the diffusion flux through the layer equals the adsorption flux. -/
theorem surface_concentration_balances_diffusion_and_adsorption (mt kt ct th cs : ℝ) (hmt : 0 < mt) (hkt : 0 < kt) (hct : 0 < ct) (hth : 0 < th)
    (hne : mt + kt * (1 - th) ≠ 0) (ecs : cs = mt * ct / (mt + kt * (1 - th))) :
    mt * (ct - cs) = kt * cs * (1 - th) := by
  subst ecs
  field_simp
  ring

/-- At this surface concentration, the adsorption flux equals the limiting diffusion flux mt·ct times (1 − th)/(1 − th + mt/kt). -/
theorem uptake_flux_as_function_of_coverage (mt kt ct th cs : ℝ) (hmt : 0 < mt) (hkt : 0 < kt) (hct : 0 < ct) (hth : 0 < th)
    (hne : mt + kt * (1 - th) ≠ 0) (hne1 : 1 - th + mt / kt ≠ 0)
    (ecs : cs = mt * ct / (mt + kt * (1 - th))) :
    kt * cs * (1 - th) = mt * ct * (1 - th) / (1 - th + mt / kt) := by
  subst ecs
  grind

/-- The derivative of the scaled burial flux with respect to the coverage is zero at the coverage 1/(2(1 − r)). -/
theorem burial_flux_stationary_at_half_inverse_one_sub_r (r : ℝ) (hr : 0 < r) (hne : 2 * (1 - r) ≠ 0) :
    deriv (fun th ↦ th * (1 - (1 - r) * th)) (1 / (2 * (1 - r))) = 0 := by
  have hder : HasDerivAt (fun th ↦ th * (1 - (1 - r) * th)) _ (1 / (2 * (1 - r))) :=
    (hasDerivAt_id' _).fun_mul (((hasDerivAt_id' _).const_mul (1 - r)).const_sub 1)
  rw [hder.deriv]
  grind

/-- The scaled burial flux at the coverage 1/(2(1 − r)) minus r, its value at full coverage, equals (1 − 2r)²/(4(1 − r)). -/
theorem stationary_burial_flux_minus_full_coverage_value (r : ℝ) (hr : 0 < r) (hne : 2 * (1 - r) ≠ 0) (hne1 : 4 * (1 - r) ≠ 0) :
    1 / (2 * (1 - r)) * (1 - (1 - r) * (1 / (2 * (1 - r)))) - r = (1 - 2 * r) ^ 2 / (4 * (1 - r)) := by
  grind

/-- Written in the free fraction x, the scaled burial flux is r + (1 − 2r)x − (1 − r)x². -/
theorem burial_flux_in_terms_of_free_fraction (x r phx : ℝ) (hx : 0 < x) (hr : 0 < r)
    (ephx : phx = r + (1 - 2 * r) * x - (1 - r) * x ^ 2) :
    (1 - x) * (1 - (1 - r) * (1 - x)) = phx := by
  subst ephx
  ring

/-- At the coverage (1 − w)/(2(1 − r)), the scaled burial flux is (1 − w²)/(4(1 − r)). -/
theorem burial_flux_at_lower_coverage (w r : ℝ) (hw : 0 < w) (hr : 0 < r) (hne : 2 * (1 - r) ≠ 0) (hne1 : 4 * (1 - r) ≠ 0) :
    (1 - w) / (2 * (1 - r)) * (1 - (1 - r) * ((1 - w) / (2 * (1 - r)))) = (1 - w ^ 2) / (4 * (1 - r)) := by
  grind

/-- At the coverage (1 + w)/(2(1 − r)), the scaled burial flux is (1 − w²)/(4(1 − r)). -/
theorem burial_flux_at_higher_coverage (w r : ℝ) (hw : 0 < w) (hr : 0 < r) (hne : 2 * (1 - r) ≠ 0) (hne1 : 4 * (1 - r) ≠ 0) :
    (1 + w) / (2 * (1 - r)) * (1 - (1 - r) * ((1 + w) / (2 * (1 - r)))) = (1 - w ^ 2) / (4 * (1 - r)) := by
  grind

/-- At the coverage r/(1 − r), the scaled burial flux is r, the same value as at full coverage. -/
theorem burial_flux_equals_r_at_coverage_r_div_one_sub_r (r : ℝ) (hr : 0 < r) (hne : 1 - r ≠ 0) :
    r / (1 - r) * (1 - (1 - r) * (r / (1 - r))) = r := by
  field_simp

end UptakeAndBurialOfASuppressor
